import Mathlib

/-!
# Bending of two fins joined at their tops

Two identical, parallel fins are clamped at their bases and bend as slender linear elastic plates with small slopes. Their facing sidewalls are joined flat above the height a and free below it. Energies are per unit length along the fins.

a is the length of the free part, measured from the base; for a fin with a free tip it is the whole height. z is the height above the base, w the width of a fin, and d the face-to-face gap between the upright fins. Y is the effective plane-strain modulus and B = Y·w³/12 the bending stiffness of one fin. q is the sideways displacement of a fin at z = a and th its slope there. s is the mean displacement of the two fins at z = a. Uel is the elastic energy of the pair when the joined part stands upright midway between the bases.
-/

open Real

namespace BendingOfTwoFinsJoinedAt

/-- The cubic deflection (3q/a² − th/a)z² + (th/a² − 2q/a³)z³ takes the value q at z = a. -/
theorem cubic_deflection_at_free_length_eq_q (a q th : ℝ) (ha : 0 < a) :
    (3 * q / a ^ 2 - th / a) * a ^ 2 + (th / a ^ 2 - 2 * q / a ^ 3) * a ^ 3 = q := by
  field_simp
  ring

/-- The bending energies of two fins with displacements s + d/2 and s − d/2 and common slope th at z = a add up to B·(3d²/a³ + 12(s − a·th/2)²/a³ + th²/a). -/
theorem pair_bending_energy_eq_sum_of_squares (a d B s th : ℝ) (ha : 0 < a) (hd : 0 < d) (hB : 0 < B) :
    B * (6 * (s + d / 2) ^ 2 / a ^ 3 - 6 * (s + d / 2) * th / a ^ 2 + 2 * th ^ 2 / a) + B * (6 * (s - d / 2) ^ 2 / a ^ 3 - 6 * (s - d / 2) * th / a ^ 2 + 2 * th ^ 2 / a) = B * (3 * d ^ 2 / a ^ 3 + 12 * (s - a * th / 2) ^ 2 / a ^ 3 + th ^ 2 / a) := by
  field_simp
  ring

/-- With the bending stiffness Y·w³/12, the pair energy 3Bd²/a³ equals Uel = Y·w³·d²/(4a³). -/
theorem upright_pair_energy_from_modulus_and_width (a d w Y Uel : ℝ) (ha : 0 < a) (hd : 0 < d) (hw : 0 < w) (hY : 0 < Y)
    (eUel : Uel = Y * w ^ 3 * d ^ 2 / (4 * a ^ 3)) :
    3 * (Y * w ^ 3 / 12) * d ^ 2 / a ^ 3 = Uel := by
  subst eUel
  ring

/-- When each fin bends by d/2 towards the other with zero slope at z = a, the gap left at height z is d·(1 − z/a)²·(1 + 2z/a). -/
theorem remaining_gap_factorization (z a d : ℝ) (hz : 0 < z) (ha : 0 < a) (hd : 0 < d) :
    d - 2 * ((3 * (d / 2) / a ^ 2 - 0 / a) * z ^ 2 + (0 / a ^ 2 - 2 * (d / 2) / a ^ 3) * z ^ 3) = d * (1 - z / a) ^ 2 * (1 + 2 * z / a) := by
  ring

/-- The negative derivative of the pair's elastic energy Y·w³·d²/(4a³) with respect to a equals the bending stiffness Y·w³/12 times the square of the edge curvature 3d/a². -/
theorem elastic_energy_release_eq_stiffness_mul_curvature_sq (a d w Y : ℝ) (ha : 0 < a) (hd : 0 < d) (hw : 0 < w) (hY : 0 < Y) :
    -deriv (fun a ↦ Y * w ^ 3 * d ^ 2 / (4 * a ^ 3)) a = Y * w ^ 3 / 12 * (3 * d / a ^ 2) ^ 2 := by
  have hder : HasDerivAt (fun a ↦ Y * w ^ 3 * d ^ 2 / (4 * a ^ 3)) _ a :=
    (hasDerivAt_const _ (Y * w ^ 3 * d ^ 2)).fun_div (((hasDerivAt_id' _).fun_pow 3).const_mul 4) (by positivity)
  rw [hder.deriv]
  field_simp
  ring

/-- At fixed displacement q, the derivative of one fin's bending energy with respect to the slope th is zero at th = 3q/(2a). This is expressed by saying that adding the derivative to q leaves q unchanged. -/
theorem bending_energy_stationary_at_free_tip_slope (a B q : ℝ) (ha : 0 < a) (hB : 0 < B) :
    deriv (fun th ↦ B * (6 * q ^ 2 / a ^ 3 - 6 * q * th / a ^ 2 + 2 * th ^ 2 / a)) (3 * q / (2 * a)) + q = q := by
  have hder : HasDerivAt (fun th ↦ B * (6 * q ^ 2 / a ^ 3 - 6 * q * th / a ^ 2 + 2 * th ^ 2 / a)) _ (3 * q / (2 * a)) :=
    (((((hasDerivAt_id' _).const_mul (6 * q)).div_const (a ^ 2)).const_sub (6 * q ^ 2 / a ^ 3)).fun_add ((((hasDerivAt_id' _).fun_pow 2).const_mul 2).div_const a)).const_mul B
  rw [hder.deriv]
  ring

/-- For the slope 3q/(2a) at z = a, the bending energy of one fin is 3Bq²/(2a³). -/
theorem bending_energy_at_free_tip_slope (a B q : ℝ) (ha : 0 < a) (hB : 0 < B) :
    B * (6 * q ^ 2 / a ^ 3 - 6 * q * (3 * q / (2 * a)) / a ^ 2 + 2 * (3 * q / (2 * a)) ^ 2 / a) = 3 * B * q ^ 2 / (2 * a ^ 3) := by
  ring

end BendingOfTwoFinsJoinedAt
